import Mathlib

/-!
# Sol fraction and gel curve of a negative-tone cage resist

Identical cages with g ≥ 3 link sites each occupy an infinite tree without rings (a Bethe lattice). Each potential link forms independently with probability y, the conversion, 0 < y ≤ 1. Development removes the finite clusters (the sol) and leaves the infinite ones (the gel).

Cutting one potential link leaves a branch. The probability u that the cluster of its first cage is finite is the smallest root in [0, 1] of u = (1 − y + yu)^(g − 1). The sol fraction is S = (1 − y + yu)^g. For g = 3 and y > 1/2, the smallest root is ((1 − y)/y)².

With ε = (g − 1)y − 1, the gel fraction G = 1 − S just above the threshold ε = 0 is G = 2gε/(g − 2) − [2g²/3 + 2g(g − 1)]ε²/(g − 2)² + O(ε³).
-/

open Real

namespace SolFractionAndGelCurveOf

/-- For cages with three link sites and conversion y > 0, the value u = ((1 − y)/y)² satisfies the branch equation (1 − y + yu)² = u. -/
theorem closed_form_solves_branch_equation_for_three_sites (y : ℝ) (hy : 0 < y) :
    (1 - y + y * ((1 - y) / y) ^ 2) ^ 2 = ((1 - y) / y) ^ 2 := by
  field_simp
  ring

/-- For cages with three link sites and conversion y > 0, the sol fraction expression (1 − y + yu)³, evaluated at u = ((1 − y)/y)², equals ((1 − y)/y)³. -/
theorem sol_fraction_expression_for_three_sites (y : ℝ) (hy : 0 < y) :
    (1 - y + y * ((1 - y) / y) ^ 2) ^ 3 = ((1 - y) / y) ^ 3 := by
  field_simp
  ring

/-- For g > 0, the bracket 2g²/3 + 2g(g − 1), which multiplies −ε²/(g − 2)² in the expansion of the gel fraction, equals 2g(4g − 3)/3. -/
theorem gel_curve_quadratic_bracket_simplifies (g : ℝ) (hg : 0 < g) :
    2 * g ^ 2 / 3 + 2 * g * (g - 1) = 2 * g * (4 * g - 3) / 3 := by
  ring

end SolFractionAndGelCurveOf
